import Mathlib

/-!
# Silicon crossings and vertical distance in a stack of dies

Dies are stacked and numbered from the bottom. Each is a silicon body of thickness tt with a wiring layer of thickness ww on its face; the device plane lies between them. Silicon-free bond layers of thickness gg join the dies. A signal rises from the lowest device plane to the highest without turning back or passing round a die.

The orientation sk of die k (s1 to s5) is +1 for face up and −1 for face down. Leaving die k upwards crosses (1 − sk)/2 bodies; entering it from below crosses (1 + sk)/2. Its device plane lies at height (k − 1)(tt + ww + gg) + (tt + ww)/2 + sk(tt − ww)/2.

In the second theorem, n is the number of dies, s5 is the top die's orientation, and ee counts the end dies whose bare silicon back faces inward.
-/

open Real

namespace SiliconCrossingsAndVerticalDistanceIn

/-- For five dies, the silicon crossings of the four hops between neighbouring device planes add up to 5 − 2 plus (1 − s1)/2 + (1 + s5)/2, the number of end dies whose back faces inward. The interior orientations s2, s3 and s4 cancel. -/
theorem five_die_crossing_count_depends_only_on_end_dies (s1 s2 s3 s4 s5 : ℝ) :
    (1 - s1) / 2 + (1 + s2) / 2 + (1 - s2) / 2 + (1 + s3) / 2 + (1 - s3) / 2 + (1 + s4) / 2 + (1 - s4) / 2 + (1 + s5) / 2 = 5 - 2 + (1 - s1) / 2 + (1 + s5) / 2 := by
  ring

/-- With ee = 1 + (s5 − s1)/2, the height difference (n − 1)(tt + ww + gg) + (tt − ww)(s5 − s1)/2 between the end device planes equals n − 2 + ee body thicknesses plus n − ee wiring thicknesses plus n − 1 bond thicknesses. -/
theorem end_plane_distance_in_terms_of_layer_thicknesses (s1 s5 tt ww gg n ee : ℝ) (htt : 0 < tt) (hww : 0 < ww) (hgg : 0 < gg) (hn : 0 < n)
    (eee : ee = 1 + (s5 - s1) / 2) :
    (n - 1) * (tt + ww + gg) + (tt - ww) * (s5 - s1) / 2 = (n - 2 + ee) * tt + (n - ee) * ww + (n - 1) * gg := by
  subst eee
  ring

end SiliconCrossingsAndVerticalDistanceIn
